import Mathlib

/-!
# Power-sum identities for the two-moment chi-square fit to the PCA residual, with three discarded eigenvalues

In control, a wafer's centred and scaled sensor readings are jointly Gaussian with a known positive definite covariance matrix. A principal component (PCA) model keeps the leading components. The squared residual Q is then a sum of squared independent standard normal variables, weighted by the discarded eigenvalues. Here exactly three eigenvalues are discarded: the positive numbers la, lb and lc. Their power sums are θ₁ = la + lb + lc, θ₂ = la² + lb² + lc² and θ₃ = la³ + lb³ + lc³.

Box's approximation replaces Q by g times a chi-square variable with h degrees of freedom. Matching mean and variance gives g = θ₂/θ₁ and h = θ₁²/θ₂. Hence 3 − h = (3θ₂ − θ₁²)/θ₂, and the third cumulant of Q minus that of the fit is 8(θ₁θ₃ − θ₂²)/θ₁. These relations are taken as background; the theorems rewrite the two bracketed expressions algebraically.
-/

open Real

namespace PowerSumIdentitiesForTheTwo

/-- For three discarded eigenvalues, 3θ₂ − θ₁² equals the sum of the squared differences of the eigenvalues over the three pairs. -/
theorem three_theta2_sub_theta1_sq_eq_sum_sq_differences (la lb lc : ℝ) (hla : 0 < la) (hlb : 0 < lb) (hlc : 0 < lc) :
    3 * (la ^ 2 + lb ^ 2 + lc ^ 2) - (la + lb + lc) ^ 2 = (la - lb) ^ 2 + (la - lc) ^ 2 + (lb - lc) ^ 2 := by
  ring

/-- For three discarded eigenvalues, θ₁θ₃ − θ₂² equals the sum, over the three pairs, of the product of the two eigenvalues times their squared difference. -/
theorem theta1_theta3_sub_theta2_sq_eq_weighted_sum_sq_differences (la lb lc : ℝ) (hla : 0 < la) (hlb : 0 < lb) (hlc : 0 < lc) :
    (la + lb + lc) * (la ^ 3 + lb ^ 3 + lc ^ 3) - (la ^ 2 + lb ^ 2 + lc ^ 2) ^ 2 = la * lb * (la - lb) ^ 2 + la * lc * (la - lc) ^ 2 + lb * lc * (lb - lc) ^ 2 := by
  ring

end PowerSumIdentitiesForTheTwo
